import Mathlib

/-!
# Domain instability of an unscreened ferroelectric film

An unscreened ferroelectric film of thickness ds has polarisation P = p(z) cos kx along its normal z, and free-energy density (a/2)P² + (gs/2)(∇P)² plus field energy. e0 is the vacuum permittivity; ea and eb are the relative in-plane and normal background permittivities.

The following are taken as given. Neglecting gradient energy along z, the unpolarised state becomes unstable at −a = gs·k² + mus, with electrostatic contribution mus = q²/[e0(ea·k² + eb·q²)]. The potential profile is φ = sin(qz − th), with wave number q = u·k and phase th. The polarisation profile p(z) is ps = φ′/mus, where φ′ = dφ/dz. In thick films q ≈ π/ds, and the leading-order critical wave number is kcs = √(π/(ds·√(e0·ea·gs))). Uniform polarisation has threshold −a = 1/(e0·eb).

t1 stands for the sum of the two surrounding media's relative permittivities divided by ea·k·ds.
-/

open Real

namespace DomainInstabilityOfAnUnscreenedFerroelectric

/-- For the potential profile φ = sin(qz − th) and the polarisation profile ps = φ′/mus, the normal electric displacement ps − e0·eb·φ′ equals e0·ea·k²·φ′/q². -/
theorem normal_displacement_of_sinusoidal_mode (z q k th e0 ea eb mus ps : ℝ) (hz : 0 < z) (hq : 0 < q) (hk : 0 < k) (hth : 0 < th)
    (he0 : 0 < e0) (hea : 0 < ea) (heb : 0 < eb)
    (emus : mus = q ^ 2 / (e0 * (ea * k ^ 2 + eb * q ^ 2)))
    (eps : ps = deriv (fun z ↦ sin (q * z - th)) z / mus) :
    ps - e0 * eb * deriv (fun z ↦ sin (q * z - th)) z = e0 * ea * k ^ 2 * deriv (fun z ↦ sin (q * z - th)) z / q ^ 2 := by
  subst eps emus
  have hder : HasDerivAt (fun z ↦ sin (q * z - th)) _ z :=
    (((hasDerivAt_id' _).const_mul q).sub_const th).sin
  rw [hder.deriv]
  field_simp
  ring

/-- With q = u·k, the electrostatic contribution to the threshold equals u²/[e0(ea + eb·u²)], so it depends on the two wave numbers only through their ratio u. -/
theorem electrostatic_term_in_terms_of_wave_number_ratio (k e0 ea eb u : ℝ) (hk : 0 < k) (he0 : 0 < e0) (hea : 0 < ea) (heb : 0 < eb) (hu : 0 < u) :
    (u * k) ^ 2 / (e0 * (ea * k ^ 2 + eb * (u * k) ^ 2)) = u ^ 2 / (e0 * (ea + eb * u ^ 2)) := by
  field_simp

/-- At q = π/[ds(1 + t1)], the electrostatic contribution to the threshold equals μ₀/[(1 + t1)² + δ₂], where μ₀ = π²/(e0·ea·k²·ds²) and δ₂ = π²·eb/(ea·k²·ds²). -/
theorem electrostatic_term_at_reduced_normal_wave_number (k e0 ea eb ds t1 : ℝ) (hk : 0 < k) (he0 : 0 < e0) (hea : 0 < ea) (heb : 0 < eb)
    (hds : 0 < ds) (ht1 : 0 < t1) :
    (π / (ds * (1 + t1))) ^ 2 / (e0 * (ea * k ^ 2 + eb * (π / (ds * (1 + t1))) ^ 2)) = π ^ 2 / (e0 * ea * k ^ 2 * ds ^ 2) / ((1 + t1) ^ 2 + π ^ 2 * eb / (ea * k ^ 2 * ds ^ 2)) := by
  field_simp

/-- At the wave number kcs, the thick-film threshold gs·kcs² + π²/(e0·ea·kcs²·ds²) equals twice its gradient term, 2·gs·kcs². -/
theorem thick_film_threshold_eq_twice_gradient_term (e0 ea gs ds kcs : ℝ) (he0 : 0 < e0) (hea : 0 < ea) (hgs : 0 < gs) (hds : 0 < ds)
    (ekcs : kcs = √(π / (ds * √(e0 * ea * gs)))) :
    gs * kcs ^ 2 + π ^ 2 / (e0 * ea * kcs ^ 2 * ds ^ 2) = 2 * gs * kcs ^ 2 := by
  subst ekcs
  grind

/-- The thick-film threshold at the wave number kcs, divided by the threshold 1/(e0·eb) for uniform polarisation, equals 2π²·eb/(ea·kcs²·ds²). -/
theorem ratio_of_domain_threshold_to_uniform_threshold (e0 ea eb gs ds kcs : ℝ) (he0 : 0 < e0) (hea : 0 < ea) (heb : 0 < eb) (hgs : 0 < gs)
    (hds : 0 < ds) (ekcs : kcs = √(π / (ds * √(e0 * ea * gs)))) :
    e0 * eb * (gs * kcs ^ 2 + π ^ 2 / (e0 * ea * kcs ^ 2 * ds ^ 2)) = 2 * π ^ 2 * eb / (ea * kcs ^ 2 * ds ^ 2) := by
  subst ekcs
  grind

end DomainInstabilityOfAnUnscreenedFerroelectric
